import Mathlib

/-!
# Two varactors in anti-series: linearity at exponent 1/2 and the centre-node response

Two reverse-biased varactors in anti-series have capacitances proportional to (V + φ)⁻ⁿ (reverse voltage V, built-in potential φ). At the bias point they equal C₁ and C₂, and U = V + φ.

For n = 1/2, a diode's reverse-voltage change divided by U is (1 + y/2)² − 1, where y is its signal charge divided by CᵢU. With equal areas and a floating centre node, the diodes carry y and −y.

Under two-tone drive, a floating centre node oscillates at the difference frequency Δω as cos t, in units of its amplitude; t is the phase, Δω times time. With a bias resistor R at that node, p = ΔωR(C₁ + C₂), and current balance for the node's shift w, in the same units, reads p·dw/dt + w = p·d(cos t)/dt. The symbol wt denotes w at phase t.
-/

open Real

namespace TwoVaractorsInAntiSeriesLinearity

/-- For equal areas and n = 1/2, the signal voltage across the stack divided by U, (1 + y/2)² − (1 − y/2)², equals 2y for positive normalised charge y. -/
theorem equal_area_stack_voltage_linear_in_charge_at_exponent_half (y : ℝ) (hy : 0 < y) :
    (1 + y / 2) ^ 2 - (1 - y / 2) ^ 2 = 2 * y := by
  ring

/-- For p > 0, the centre-node shift w = (p² cos t − p sin t)/(1 + p²) satisfies the current balance p·dw/dt + w = p·d(cos t)/dt at every phase t. -/
theorem centre_node_response_satisfies_current_balance (p t wt : ℝ) (hp : 0 < p) (ewt : wt = (p ^ 2 * cos t - p * sin t) / (1 + p ^ 2)) :
    p * deriv (fun t ↦ (p ^ 2 * cos t - p * sin t) / (1 + p ^ 2)) t + wt = p * deriv (fun t ↦ cos t) t := by
  subst ewt
  have hder1 : HasDerivAt (fun t ↦ (p ^ 2 * cos t - p * sin t) / (1 + p ^ 2)) _ t :=
    (((hasDerivAt_id' _).cos.const_mul (p ^ 2)).fun_sub ((hasDerivAt_id' _).sin.const_mul p)).div_const (1 + p ^ 2)
  have hder2 : HasDerivAt (fun t ↦ cos t) _ t :=
    (hasDerivAt_id' _).cos
  rw [hder1.deriv, hder2.deriv]
  field_simp
  ring

end TwoVaractorsInAntiSeriesLinearity
